import Mathlib

/-!
# Ion pile-up and composition in atom probe detection

An atom probe evaporates ions in pulses. All ions of one mass-to-charge peak that arrive in the same pulse merge into a single count, while different peaks are counted separately, without background. The number of arrivals per pulse in a peak is Poisson distributed with mean m, the same for every pulse, so the expected number of recorded counts per pulse is 1 − exp(−m).

p and q are the expected recorded counts per pulse in two peaks. In the pooling theorem the peaks are two isotopes of one element. In the variance theorem they belong to two elements with one peak each and one atom per ion, and log(1 − p) / (log(1 − p) + log(1 − q)) is the pile-up-corrected atomic fraction of the element with counts p. There, pulses are independent, and so are the two elements within a pulse.
-/

open Real

namespace IonPileUpAndCompositionIn

/-- For two isotope peaks, the product (1 − p)(1 − q) from peak-by-peak correction exceeds the pooled expression 1 − p − q by p q. -/
theorem separate_minus_pooled_isotope_peaks (p q : ℝ) (hp : 0 < p) (hq : 0 < q) :
    (1 - p) * (1 - q) - (1 - p - q) = p * q := by
  ring

/-- The ratio of expected recorded counts to mean arrivals, (1 − exp(−m))/m, has the derivative ((1 + m) exp(−m) − 1)/m² with respect to m, for positive m. -/
theorem deriv_recorded_share_of_ions (m : ℝ) (hm : 0 < m) :
    deriv (fun m ↦ (1 - exp (-m)) / m) m = ((1 + m) * exp (-m) - 1) / m ^ 2 := by
  have hder : HasDerivAt (fun m ↦ (1 - exp (-m)) / m) _ m :=
    ((hasDerivAt_id' _).fun_neg.exp.const_sub 1).fun_div (hasDerivAt_id' _) (by positivity)
  rw [hder.deriv]
  ring

/-- Linear propagation of the single-pulse count variances p(1 − p) and q(1 − q) to the corrected atomic fraction gives the stated closed form in p and q. Divided by the number of pulses, this is the leading-order variance of the fraction. -/
theorem corrected_fraction_variance_per_pulse (p q : ℝ) (hp : 0 < p) (hq : 0 < q) (hne : log (1 - p) + log (1 - q) ≠ 0)
    (hne1 : (log (1 - p) + log (1 - q)) ^ 4 ≠ 0) (hne2 : 1 - p ≠ 0) (hne3 : 1 - q ≠ 0) :
    (deriv (fun p ↦ log (1 - p) / (log (1 - p) + log (1 - q))) p) ^ 2 * p * (1 - p) + (deriv (fun q ↦ log (1 - p) / (log (1 - p) + log (1 - q))) q) ^ 2 * q * (1 - q) = ((log (1 - q)) ^ 2 * p / (1 - p) + (log (1 - p)) ^ 2 * q / (1 - q)) / (log (1 - p) + log (1 - q)) ^ 4 := by
  have hder1 : HasDerivAt (fun p ↦ log (1 - p) / (log (1 - p) + log (1 - q))) _ p :=
    (((hasDerivAt_id' _).const_sub 1).log hne2).fun_div ((((hasDerivAt_id' _).const_sub 1).log hne2).add_const (log (1 - q))) hne
  have hder2 : HasDerivAt (fun q ↦ log (1 - p) / (log (1 - p) + log (1 - q))) _ q :=
    (hasDerivAt_const _ (log (1 - p))).fun_div ((((hasDerivAt_id' _).const_sub 1).log hne3).const_add (log (1 - p))) hne
  rw [hder1.deriv, hder2.deriv]
  field_simp
  ring

end IonPileUpAndCompositionIn
